import Mathlib

/-!
# Dependence of the LiNbO₃ 00l intensities on the polar lithium shift

Projected on the hexagonal axis c, LiNbO₃ has period c/6, with Nb at 0, three O at c/12, and two half-occupied Li sites at c/12 + δ ± s. The mean Li shift δ (dv) is zero in the centrosymmetric structure; tv is t = δ². Atoms are at rest, scattering is kinematic, and the neutron scattering lengths b_Nb, b_O, b_Li are real.

For reflection 00l with l = 6n, kv is the wavenumber k = 2πl/c. The structure factor is F = P + Q·exp(ikδ), where Pp is the framework term P = b_Nb + 3(−1)ⁿb_O and Qq is the lithium term Q = (−1)ⁿb_Li·cos(ks). The intensity is I = |F|² = (P + Q cos kδ)² + (Q sin kδ)². Derivatives are taken at fixed k, P and Q. The theorems assume k, P and Q positive.
-/

open Real

namespace DependenceOfTheLinboLIntensities

/-- For δ > 0, the derivative of the intensity with respect to the lithium shift is ∂I/∂δ = −2PQk sin(kδ). -/
theorem intensity_deriv_wrt_shift (dv kv Pp Qq : ℝ) (hdv : 0 < dv) (hkv : 0 < kv) (hPp : 0 < Pp) (hQq : 0 < Qq) :
    deriv (fun dv ↦ (Pp + Qq * cos (kv * dv)) ^ 2 + (Qq * sin (kv * dv)) ^ 2) dv = (-2) * Pp * Qq * kv * sin (kv * dv) := by
  have hder : HasDerivAt (fun dv ↦ (Pp + Qq * cos (kv * dv)) ^ 2 + (Qq * sin (kv * dv)) ^ 2) _ dv :=
    (((((hasDerivAt_id' _).const_mul kv).cos.const_mul Qq).const_add Pp).fun_pow 2).fun_add ((((hasDerivAt_id' _).const_mul kv).sin.const_mul Qq).fun_pow 2)
  rw [hder.deriv]
  ring

/-- For t > 0 and δ = √t, the derivative of the intensity with respect to the squared shift is ∂I/∂t = −PQk sin(k√t)/√t. -/
theorem intensity_deriv_wrt_squared_shift (tv kv Pp Qq : ℝ) (htv : 0 < tv) (hkv : 0 < kv) (hPp : 0 < Pp) (hQq : 0 < Qq) :
    deriv (fun tv ↦ (Pp + Qq * cos (kv * √tv)) ^ 2 + (Qq * sin (kv * √tv)) ^ 2) tv = (-Pp) * Qq * kv * sin (kv * √tv) / √tv := by
  have hder : HasDerivAt (fun tv ↦ (Pp + Qq * cos (kv * √tv)) ^ 2 + (Qq * sin (kv * √tv)) ^ 2) _ tv :=
    ((((((hasDerivAt_id' _).sqrt (by positivity)).const_mul kv).cos.const_mul Qq).const_add Pp).fun_pow 2).fun_add (((((hasDerivAt_id' _).sqrt (by positivity)).const_mul kv).sin.const_mul Qq).fun_pow 2)
  rw [hder.deriv]
  ring

/-- For a reflection whose intensity at δ = 0 is nonzero, the ratio (∂I/∂δ)²/I is zero at δ = 0. -/
theorem squared_shift_deriv_over_intensity_vanishes_at_zero_shift (kv Pp Qq : ℝ) (hkv : 0 < kv) (hPp : 0 < Pp) (hQq : 0 < Qq)
    (hne : (Pp + Qq * cos (kv * 0)) ^ 2 + (Qq * sin (kv * 0)) ^ 2 ≠ 0) :
    (deriv (fun dv ↦ (Pp + Qq * cos (kv * dv)) ^ 2 + (Qq * sin (kv * dv)) ^ 2) 0) ^ 2 / ((Pp + Qq * cos (kv * 0)) ^ 2 + (Qq * sin (kv * 0)) ^ 2) = 0 := by
  have hder : HasDerivAt (fun dv ↦ (Pp + Qq * cos (kv * dv)) ^ 2 + (Qq * sin (kv * dv)) ^ 2) _ 0 :=
    (((((hasDerivAt_id' _).const_mul kv).cos.const_mul Qq).const_add Pp).fun_pow 2).fun_add ((((hasDerivAt_id' _).const_mul kv).sin.const_mul Qq).fun_pow 2)
  rw [hder.deriv]
  norm_num

end DependenceOfTheLinboLIntensities
